import Mathlib

/-!
# Temperature sensitivity of an undercut linewidth under different etch stopping rules

A line etched under a mask of width Ws is undercut on both sides. Each wall element recedes once the descending floor passes it. At absolute temperature x, the lateral and vertical rates are rl = Pl·exp(−a/(k·x)) and rv = Pv·exp(−b/(k·x)), with constant prefactors Pl, Pv, activation energies a, b and Boltzmann's constant k; gs = 1/(k·x²). Etching lasts a fixed time ts, or until depth ds, or, for film thickness ds, a time te = (1+fs)·ds/rv (overetch fraction fs) or tt = te+tx (additional fixed duration tx). zs is depth below the mask. On a wafer whose coldest site sets the common stopping time, p is a uniform temperature shift and q a site's temperature excess over the coldest. Etchant depletion divides both rates by 1+Ls, where Ls = L0·exp(−b/(k·x)), with L0 constant, is floor consumption divided by pumping loss; th = Ls/(1+Ls).
-/

open Real

namespace TemperatureSensitivityOfAnUndercutLinewidth

/-- For a fixed etch time ts, the temperature derivative of the width at the top of the line is −2·u·a·gs, where u = rl·ts is the undercut per side. -/
theorem top_width_sensitivity_fixed_time (x k a Pl ts Ws gs rl : ℝ) (hx : 0 < x) (hk : 0 < k) (ha : 0 < a) (hPl : 0 < Pl)
    (hts : 0 < ts) (hWs : 0 < Ws) (egs : gs = 1 / (k * x ^ 2))
    (erl : rl = Pl * exp ((-a) / (k * x))) :
    deriv (fun x ↦ Ws - 2 * (Pl * exp ((-a) / (k * x))) * ts) x = (-2) * rl * ts * a * gs := by
  subst erl egs
  have hder : HasDerivAt (fun x ↦ Ws - 2 * (Pl * exp ((-a) / (k * x))) * ts) _ x :=
    (((((hasDerivAt_const _ (-a)).fun_div ((hasDerivAt_id' _).const_mul k) (by positivity)).exp.const_mul Pl).const_mul 2).mul_const ts).const_sub Ws
  rw [hder.deriv]
  field_simp
  ring

/-- When the etch stops at the fixed depth ds, the temperature derivative of the top width is −2·u·(a − b)·gs, where u = rl·ds/rv is the undercut per side. -/
theorem top_width_sensitivity_fixed_depth (x k a b Pl Pv ds Ws gs rl rv : ℝ) (hx : 0 < x) (hk : 0 < k) (ha : 0 < a) (hb : 0 < b)
    (hPl : 0 < Pl) (hPv : 0 < Pv) (hds : 0 < ds) (hWs : 0 < Ws) (egs : gs = 1 / (k * x ^ 2))
    (erl : rl = Pl * exp ((-a) / (k * x))) (erv : rv = Pv * exp ((-b) / (k * x))) :
    deriv (fun x ↦ Ws - 2 * (Pl * exp ((-a) / (k * x))) * ds / (Pv * exp ((-b) / (k * x)))) x = (-2) * (rl * ds / rv) * (a - b) * gs := by
  subst erv erl egs
  have hder : HasDerivAt (fun x ↦ Ws - 2 * (Pl * exp ((-a) / (k * x))) * ds / (Pv * exp ((-b) / (k * x)))) _ x :=
    ((((((hasDerivAt_const _ (-a)).fun_div ((hasDerivAt_id' _).const_mul k) (by positivity)).exp.const_mul Pl).const_mul 2).mul_const ds).fun_div (((hasDerivAt_const _ (-b)).fun_div ((hasDerivAt_id' _).const_mul k) (by positivity)).exp.const_mul Pv) (by positivity)).const_sub Ws
  rw [hder.deriv]
  field_simp
  ring

/-- When clearing of the film is followed by a proportional and a fixed overetch, the temperature derivative of the top width is −2·rl·tt·gs·(a − b·te/tt). Here te/tt is the share of the total time that scales with the clearing time. -/
theorem top_width_sensitivity_end_point_with_overetch (x k a b Pl Pv ds fs tx Ws gs rl rv te tt : ℝ) (hx : 0 < x) (hk : 0 < k) (ha : 0 < a)
    (hb : 0 < b) (hPl : 0 < Pl) (hPv : 0 < Pv) (hds : 0 < ds) (hfs : 0 < fs) (htx : 0 < tx)
    (hWs : 0 < Ws) (egs : gs = 1 / (k * x ^ 2)) (erl : rl = Pl * exp ((-a) / (k * x)))
    (erv : rv = Pv * exp ((-b) / (k * x))) (ete : te = (1 + fs) * ds / rv)
    (ett : tt = te + tx) :
    deriv (fun x ↦ Ws - 2 * (Pl * exp ((-a) / (k * x))) * ((1 + fs) * ds / (Pv * exp ((-b) / (k * x))) + tx)) x = (-2) * rl * tt * gs * (a - b * te / tt) := by
  subst ett ete erv erl egs
  have hder : HasDerivAt (fun x ↦ Ws - 2 * (Pl * exp ((-a) / (k * x))) * ((1 + fs) * ds / (Pv * exp ((-b) / (k * x))) + tx)) _ x :=
    (((((hasDerivAt_const _ (-a)).fun_div ((hasDerivAt_id' _).const_mul k) (by positivity)).exp.const_mul Pl).const_mul 2).fun_mul (((hasDerivAt_const _ ((1 + fs) * ds)).fun_div (((hasDerivAt_const _ (-b)).fun_div ((hasDerivAt_id' _).const_mul k) (by positivity)).exp.const_mul Pv) (by positivity)).add_const tx)).const_sub Ws
  rw [hder.deriv]
  field_simp
  ring

/-- With a proportional and a fixed overetch, the temperature derivative of the width at depth zs is −2·gs·[rl·tt·(a − b·te/tt) − zs·(rl/rv)·(a − b)]. -/
theorem width_below_top_sensitivity_end_point_with_overetch (x k a b Pl Pv ds fs tx zs Ws gs rl rv te tt : ℝ) (hx : 0 < x) (hk : 0 < k) (ha : 0 < a)
    (hb : 0 < b) (hPl : 0 < Pl) (hPv : 0 < Pv) (hds : 0 < ds) (hfs : 0 < fs) (htx : 0 < tx)
    (hzs : 0 < zs) (hWs : 0 < Ws) (egs : gs = 1 / (k * x ^ 2))
    (erl : rl = Pl * exp ((-a) / (k * x))) (erv : rv = Pv * exp ((-b) / (k * x)))
    (ete : te = (1 + fs) * ds / rv) (ett : tt = te + tx) :
    deriv (fun x ↦ Ws - 2 * (Pl * exp ((-a) / (k * x))) * ((1 + fs) * ds / (Pv * exp ((-b) / (k * x))) + tx - zs / (Pv * exp ((-b) / (k * x))))) x = (-2) * gs * (rl * tt * (a - b * te / tt) - zs * rl / rv * (a - b)) := by
  subst ett ete erv erl egs
  have hder : HasDerivAt (fun x ↦ Ws - 2 * (Pl * exp ((-a) / (k * x))) * ((1 + fs) * ds / (Pv * exp ((-b) / (k * x))) + tx - zs / (Pv * exp ((-b) / (k * x))))) _ x :=
    (((((hasDerivAt_const _ (-a)).fun_div ((hasDerivAt_id' _).const_mul k) (by positivity)).exp.const_mul Pl).const_mul 2).fun_mul ((((hasDerivAt_const _ ((1 + fs) * ds)).fun_div (((hasDerivAt_const _ (-b)).fun_div ((hasDerivAt_id' _).const_mul k) (by positivity)).exp.const_mul Pv) (by positivity)).add_const tx).fun_sub ((hasDerivAt_const _ zs).fun_div (((hasDerivAt_const _ (-b)).fun_div ((hasDerivAt_id' _).const_mul k) (by positivity)).exp.const_mul Pv) (by positivity)))).const_sub Ws
  rw [hder.deriv]
  field_simp
  ring

/-- With a purely proportional overetch, the temperature derivative of the width at depth zs is −2·gs·(a − b) times the local undercut rl·(te − zs/rv). -/
theorem width_below_top_sensitivity_proportional_overetch (x k a b Pl Pv ds fs zs Ws gs rl rv te : ℝ) (hx : 0 < x) (hk : 0 < k) (ha : 0 < a)
    (hb : 0 < b) (hPl : 0 < Pl) (hPv : 0 < Pv) (hds : 0 < ds) (hfs : 0 < fs) (hzs : 0 < zs)
    (hWs : 0 < Ws) (egs : gs = 1 / (k * x ^ 2)) (erl : rl = Pl * exp ((-a) / (k * x)))
    (erv : rv = Pv * exp ((-b) / (k * x))) (ete : te = (1 + fs) * ds / rv) :
    deriv (fun x ↦ Ws - 2 * (Pl * exp ((-a) / (k * x))) * ((1 + fs) * ds / (Pv * exp ((-b) / (k * x))) - zs / (Pv * exp ((-b) / (k * x))))) x = (-2) * gs * (a - b) * rl * (te - zs / rv) := by
  subst ete erv erl egs
  have hder : HasDerivAt (fun x ↦ Ws - 2 * (Pl * exp ((-a) / (k * x))) * ((1 + fs) * ds / (Pv * exp ((-b) / (k * x))) - zs / (Pv * exp ((-b) / (k * x))))) _ x :=
    (((((hasDerivAt_const _ (-a)).fun_div ((hasDerivAt_id' _).const_mul k) (by positivity)).exp.const_mul Pl).const_mul 2).fun_mul (((hasDerivAt_const _ ((1 + fs) * ds)).fun_div (((hasDerivAt_const _ (-b)).fun_div ((hasDerivAt_id' _).const_mul k) (by positivity)).exp.const_mul Pv) (by positivity)).fun_sub ((hasDerivAt_const _ zs).fun_div (((hasDerivAt_const _ (-b)).fun_div ((hasDerivAt_id' _).const_mul k) (by positivity)).exp.const_mul Pv) (by positivity)))).const_sub Ws
  rw [hder.deriv]
  field_simp
  ring

/-- For a fixed etch time, the temperature derivative of the width at depth zs is −2·gs times the sum of two terms: a times the local undercut rl·(ts − zs/rv), and b·zs·rl/rv. -/
theorem width_below_top_sensitivity_fixed_time (x k a b Pl Pv ts zs Ws gs rl rv : ℝ) (hx : 0 < x) (hk : 0 < k) (ha : 0 < a) (hb : 0 < b)
    (hPl : 0 < Pl) (hPv : 0 < Pv) (hts : 0 < ts) (hzs : 0 < zs) (hWs : 0 < Ws)
    (egs : gs = 1 / (k * x ^ 2)) (erl : rl = Pl * exp ((-a) / (k * x)))
    (erv : rv = Pv * exp ((-b) / (k * x))) :
    deriv (fun x ↦ Ws - 2 * (Pl * exp ((-a) / (k * x))) * (ts - zs / (Pv * exp ((-b) / (k * x))))) x = (-2) * gs * (a * rl * (ts - zs / rv) + b * zs * rl / rv) := by
  subst erv erl egs
  have hder : HasDerivAt (fun x ↦ Ws - 2 * (Pl * exp ((-a) / (k * x))) * (ts - zs / (Pv * exp ((-b) / (k * x))))) _ x :=
    (((((hasDerivAt_const _ (-a)).fun_div ((hasDerivAt_id' _).const_mul k) (by positivity)).exp.const_mul Pl).const_mul 2).fun_mul (((hasDerivAt_const _ zs).fun_div (((hasDerivAt_const _ (-b)).fun_div ((hasDerivAt_id' _).const_mul k) (by positivity)).exp.const_mul Pv) (by positivity)).const_sub ts)).const_sub Ws
  rw [hder.deriv]
  field_simp
  ring

/-- On a wafer initially uniform at temperature x and stopped with a proportional overetch, the derivative of the top width minus the mask width with respect to a uniform temperature shift p, at p = 0, is −2·rl·te·gs·(a − b). -/
theorem top_width_sensitivity_to_whole_wafer_shift (x k a b Pl Pv ds fs gs rl rv te : ℝ) (hx : 0 < x) (hk : 0 < k) (ha : 0 < a) (hb : 0 < b)
    (hPl : 0 < Pl) (hPv : 0 < Pv) (hds : 0 < ds) (hfs : 0 < fs) (hne : k * (x + 0 + 0) ≠ 0)
    (hne1 : k * (x + 0) ≠ 0) (egs : gs = 1 / (k * x ^ 2))
    (erl : rl = Pl * exp ((-a) / (k * x))) (erv : rv = Pv * exp ((-b) / (k * x)))
    (ete : te = (1 + fs) * ds / rv) :
    deriv (fun p ↦ (-2) * ((1 + fs) * ds * Pl * exp ((-a) / (k * (x + p + 0))) / (Pv * exp ((-b) / (k * (x + p)))))) 0 = (-2) * rl * te * gs * (a - b) := by
  subst ete erv erl egs
  have hder : HasDerivAt (fun p ↦ (-2) * ((1 + fs) * ds * Pl * exp ((-a) / (k * (x + p + 0))) / (Pv * exp ((-b) / (k * (x + p)))))) _ 0 :=
    ((((hasDerivAt_const _ (-a)).fun_div ((((hasDerivAt_id' _).const_add x).add_const 0).const_mul k) (by positivity)).exp.const_mul ((1 + fs) * ds * Pl)).fun_div (((hasDerivAt_const _ (-b)).fun_div (((hasDerivAt_id' _).const_add x).const_mul k) (by positivity)).exp.const_mul Pv) (by positivity)).const_mul (-2)
  rw [hder.deriv]
  field_simp
  ring

/-- With the stopping time te set by the coldest site at temperature x, the derivative of a site's top width minus the mask width with respect to its temperature excess q, at q = 0, is −2·rl·te·gs·a. -/
theorem top_width_sensitivity_to_site_temperature_excess (x k a b Pl Pv ds fs gs rl rv te : ℝ) (hx : 0 < x) (hk : 0 < k) (ha : 0 < a) (hb : 0 < b)
    (hPl : 0 < Pl) (hPv : 0 < Pv) (hds : 0 < ds) (hfs : 0 < fs) (hne : k * (x + 0 + 0) ≠ 0)
    (hne1 : k * (x + 0) ≠ 0) (egs : gs = 1 / (k * x ^ 2))
    (erl : rl = Pl * exp ((-a) / (k * x))) (erv : rv = Pv * exp ((-b) / (k * x)))
    (ete : te = (1 + fs) * ds / rv) :
    deriv (fun q ↦ (-2) * ((1 + fs) * ds * Pl * exp ((-a) / (k * (x + 0 + q))) / (Pv * exp ((-b) / (k * (x + 0)))))) 0 = (-2) * rl * te * gs * a := by
  subst ete erv erl egs
  have hder : HasDerivAt (fun q ↦ (-2) * ((1 + fs) * ds * Pl * exp ((-a) / (k * (x + 0 + q))) / (Pv * exp ((-b) / (k * (x + 0)))))) _ 0 :=
    ((((hasDerivAt_const _ (-a)).fun_div (((hasDerivAt_id' _).const_add (x + 0)).const_mul k) (by positivity)).exp.const_mul ((1 + fs) * ds * Pl)).div_const (Pv * exp ((-b) / (k * (x + 0))))).const_mul (-2)
  rw [hder.deriv]
  field_simp
  ring

/-- With etchant depletion, the temperature derivative of the logarithm of the vertical rate is gs times the apparent activation energy (1 − th)·b. -/
theorem apparent_energy_of_depleted_vertical_rate (x k b Pv L0 gs Ls th : ℝ) (hx : 0 < x) (hk : 0 < k) (hb : 0 < b) (hPv : 0 < Pv)
    (hL0 : 0 < L0) (egs : gs = 1 / (k * x ^ 2)) (eLs : Ls = L0 * exp ((-b) / (k * x)))
    (eth : th = Ls / (1 + Ls)) :
    deriv (fun x ↦ log (Pv * exp ((-b) / (k * x)) / (1 + L0 * exp ((-b) / (k * x))))) x = gs * (1 - th) * b := by
  subst eth eLs egs
  have hder : HasDerivAt (fun x ↦ log (Pv * exp ((-b) / (k * x)) / (1 + L0 * exp ((-b) / (k * x))))) _ x :=
    ((((hasDerivAt_const _ (-b)).fun_div ((hasDerivAt_id' _).const_mul k) (by positivity)).exp.const_mul Pv).fun_div ((((hasDerivAt_const _ (-b)).fun_div ((hasDerivAt_id' _).const_mul k) (by positivity)).exp.const_mul L0).const_add 1) (by positivity)).log (by positivity)
  rw [hder.deriv]
  field_simp
  ring

/-- With etchant depletion and a fixed etch time, the temperature derivative of the top width is −2·u·gs·(a − th·b), where u = rl·ts/(1 + Ls) is the undercut per side. -/
theorem top_width_sensitivity_fixed_time_with_depletion (x k a b Pl ts Ws L0 Ls gs rl th : ℝ) (hx : 0 < x) (hk : 0 < k) (ha : 0 < a) (hb : 0 < b)
    (hPl : 0 < Pl) (hts : 0 < ts) (hWs : 0 < Ws) (hL0 : 0 < L0)
    (eLs : Ls = L0 * exp ((-b) / (k * x))) (egs : gs = 1 / (k * x ^ 2))
    (erl : rl = Pl * exp ((-a) / (k * x))) (eth : th = Ls / (1 + Ls)) :
    deriv (fun x ↦ Ws - 2 * (Pl * exp ((-a) / (k * x))) * ts / (1 + L0 * exp ((-b) / (k * x)))) x = (-2) * rl * ts / (1 + Ls) * gs * (a - th * b) := by
  subst eth erl egs eLs
  have hder : HasDerivAt (fun x ↦ Ws - 2 * (Pl * exp ((-a) / (k * x))) * ts / (1 + L0 * exp ((-b) / (k * x)))) _ x :=
    ((((((hasDerivAt_const _ (-a)).fun_div ((hasDerivAt_id' _).const_mul k) (by positivity)).exp.const_mul Pl).const_mul 2).mul_const ts).fun_div ((((hasDerivAt_const _ (-b)).fun_div ((hasDerivAt_id' _).const_mul k) (by positivity)).exp.const_mul L0).const_add 1) (by positivity)).const_sub Ws
  rw [hder.deriv]
  field_simp
  ring

/-- The depleted vertical rate rv/(1 + Ls) equals th·Pv/L0, a constant times the fraction th of the etchant that the floor consumes. -/
theorem depleted_vertical_rate_in_terms_of_consumed_fraction (x k b Pv L0 Ls rv th : ℝ) (hx : 0 < x) (hk : 0 < k) (hb : 0 < b) (hPv : 0 < Pv)
    (hL0 : 0 < L0) (eLs : Ls = L0 * exp ((-b) / (k * x)))
    (erv : rv = Pv * exp ((-b) / (k * x))) (eth : th = Ls / (1 + Ls)) :
    rv / (1 + Ls) = th * Pv / L0 := by
  subst eth erv eLs
  field_simp

end TemperatureSensitivityOfAnUndercutLinewidth
